import Mathlib

/-!
# Etching of silicon nitride with exponentially decaying implant damage

A flat silicon nitride film, implanted with phosphorus through its top surface, is etched in HF at constant bath composition and temperature. The etch front starts at the surface at time zero, stays flat and has not reached the bottom of the film. The damage is fixed in the film and decays exponentially with depth, and the fractional increase of the etch rate is proportional to it. At depth z the rate is therefore r·(1 + A·exp(−z/L)).

Here t is the etch time, r the constant etch rate of undamaged nitride, A the fractional rate increase at the original surface, and L the depth over which this increase falls by a factor e. The lead is the extra depth etched compared with an unimplanted film after the same time. For a thick film it tends to the lasting lead L·log(1 + A), with the natural logarithm.
-/

open Real

namespace EtchingOfSiliconNitrideWithExponentially

/-- The time derivative of the etched depth L·log((1 + A)·exp(r·t/L) − A) is the etch rate r·(1 + A/((1 + A)·exp(r·t/L) − A)). -/
theorem etch_rate_from_depth_at_time (t A L r : ℝ) (ht : 0 < t) (hA : 0 < A) (hL : 0 < L) (hr : 0 < r)
    (hne : (1 + A) * exp (r * t / L) - A ≠ 0) :
    deriv (fun t ↦ L * log ((1 + A) * exp (r * t / L) - A)) t = r * (1 + A / ((1 + A) * exp (r * t / L) - A)) := by
  have hder : HasDerivAt (fun t ↦ L * log ((1 + A) * exp (r * t / L) - A)) _ t :=
    ((((((hasDerivAt_id' _).const_mul r).div_const L).exp.const_mul (1 + A)).sub_const A).log hne).const_mul L
  rw [hder.deriv]
  field_simp
  ring

/-- At the time L·log(1 + A)/(A·r), the initial tangent with slope r·(1 + A) and the late line with slope r and intercept L·log(1 + A) give the same depth. -/
theorem initial_tangent_meets_late_line (A L r : ℝ) (hA : 0 < A) (hL : 0 < L) (hr : 0 < r) :
    r * (1 + A) * (L * log (1 + A) / (A * r)) = r * (L * log (1 + A) / (A * r)) + L * log (1 + A) := by
  field_simp

/-- The relative change of log(1 + A), the lasting lead in units of L, per relative change of A is A/((1 + A)·log(1 + A)). -/
theorem relative_sensitivity_of_lasting_lead_to_damage (A : ℝ) (hA : 0 < A) (hne : log (1 + A) ≠ 0) (hne1 : (1 + A) * log (1 + A) ≠ 0) :
    A * deriv (fun A ↦ log (1 + A)) A / log (1 + A) = A / ((1 + A) * log (1 + A)) := by
  have hder : HasDerivAt (fun A ↦ log (1 + A)) _ A :=
    ((hasDerivAt_id' _).const_add 1).log (by positivity)
  rw [hder.deriv]
  field_simp

/-- In units of L, the lasting lead changes by log(1 + A) per relative change of L and by A/(1 + A) per relative change of A. The difference of these two terms has the derivative A/(1 + A)² with respect to A. -/
theorem deriv_of_sensitivity_difference (A : ℝ) (hA : 0 < A) :
    deriv (fun A ↦ log (1 + A) - A / (1 + A)) A = A / (1 + A) ^ 2 := by
  have hder : HasDerivAt (fun A ↦ log (1 + A) - A / (1 + A)) _ A :=
    (((hasDerivAt_id' _).const_add 1).log (by positivity)).fun_sub ((hasDerivAt_id' _).fun_div ((hasDerivAt_id' _).const_add 1) (by positivity))
  rw [hder.deriv]
  field_simp
  ring

end EtchingOfSiliconNitrideWithExponentially
